import Mathlib

/-!
# Front height at the open end of a lossy transmission line

A voltage step drives an initially uncharged line through a source resistance Rₛ; the far end is open. The line has length ℓ and, per unit length, constant series resistance R, series inductance L and shunt capacitance C, with no shunt conductance. Let Z₀ = √(L/C) and T = ℓ√(LC).

The symbols are a = Rₛ/Z₀, b = Rℓ/Z₀ and u = 1/(sT), where s is the Laplace variable. The first-arrival factor is the part of the ratio of far-end to source voltage that arrives first, in the Laplace domain, with the pure delay e^(−sT) removed. Its value at u = 0 is the front height relative to the source step. Where this height is taken as a function of impedance, y = 1/Z₀, g = Rₛ and w = Rℓ.
-/

open Real

namespace FrontHeightAtTheOpenEnd

/-- At u = 0, the first-arrival factor equals the relative front height 2e^(−b/2)/(1 + a). -/
theorem first_arrival_factor_at_zero_eq_front_height (a b : ℝ) (ha : 0 < a) (hb : 0 < b) (hne : 1 + a / √(1 + b * 0) ≠ 0)
    (hne1 : 1 + √(1 + b * 0) ≠ 0) (hne2 : √(1 + b * 0) ≠ 0) :
    2 * exp ((-b) / (1 + √(1 + b * 0))) / (1 + a / √(1 + b * 0)) = 2 * exp ((-b) / 2) / (1 + a) := by
  norm_num

/-- The derivative of the relative front height with respect to y = 1/Z₀, taken at y = 0, is −2 times the sum of the source resistance and half the total line resistance. -/
theorem deriv_front_height_at_zero_inverse_impedance (g w : ℝ) (hg : 0 < g) (hw : 0 < w) (hne : 1 + g * 0 ≠ 0) :
    deriv (fun y ↦ 2 * exp ((-w) * y / 2) / (1 + g * y)) 0 = (-2) * (g + w / 2) := by
  have hder : HasDerivAt (fun y ↦ 2 * exp ((-w) * y / 2) / (1 + g * y)) _ 0 :=
    ((((hasDerivAt_id' _).const_mul (-w)).div_const 2).exp.const_mul 2).fun_div (((hasDerivAt_id' _).const_mul g).const_add 1) (by positivity)
  rw [hder.deriv]
  simp
  ring

/-- The derivative of the first-arrival factor with respect to u, taken at u = 0, is the relative front height times b²/8 + ab/(2(1 + a)). -/
theorem deriv_first_arrival_factor_at_zero (a b : ℝ) (ha : 0 < a) (hb : 0 < b) (hne : 1 + a / √(1 + b * 0) ≠ 0)
    (hne1 : 1 + √(1 + b * 0) ≠ 0) (hne2 : √(1 + b * 0) ≠ 0) :
    deriv (fun u ↦ 2 * exp ((-b) / (1 + √(1 + b * u))) / (1 + a / √(1 + b * u))) 0 = 2 * exp ((-b) / 2) / (1 + a) * (b ^ 2 / 8 + a * b / (2 * (1 + a))) := by
  have hder : HasDerivAt (fun u ↦ 2 * exp ((-b) / (1 + √(1 + b * u))) / (1 + a / √(1 + b * u))) _ 0 :=
    (((hasDerivAt_const _ (-b)).fun_div (((((hasDerivAt_id' _).const_mul b).const_add 1).sqrt (by positivity)).const_add 1) (by positivity)).exp.const_mul 2).fun_div (((hasDerivAt_const _ a).fun_div ((((hasDerivAt_id' _).const_mul b).const_add 1).sqrt (by positivity)) (by positivity)).const_add 1) (by positivity)
  rw [hder.deriv]
  grind

end FrontHeightAtTheOpenEnd
